import Mathlib

/-!
# Vapour cap on a cavity mouth: capillary pressure and saturation curve

A small cavity in a flat heated wall holds pure vapour under a liquid of uniform pressure P. The interface is a spherical cap whose edge stays on the rim of the circular mouth. Here a is the radius of the mouth, y the height of the cap above it and s the surface tension. The capillary pressure of the cap, 4sy/(a² + y²), resists its growth.

The vapour is an ideal gas, the liquid's specific volume is neglected beside the vapour's, and the latent heat is constant. T is the absolute temperature, T0 the saturation temperature at pressure P for a flat interface, and q the latent heat per mass divided by the vapour's gas constant per mass. The saturation pressure at T is then P·exp(q(1/T0 − 1/T)).
-/

open Real

namespace VapourCapOnACavityMouth

/-- The capillary pressure 2s/a of a hemispherical cap minus that of a cap of height y on the same mouth equals 2s(y − a)²/(a(a² + y²)). -/
theorem hemisphere_sub_cap_capillary_pressure (a y s : ℝ) (ha : 0 < a) (hy : 0 < y) (hs : 0 < s) :
    2 * s / a - 4 * s * y / (a ^ 2 + y ^ 2) = 2 * s * (y - a) ^ 2 / (a * (a ^ 2 + y ^ 2)) := by
  field_simp
  ring

/-- The derivative of the saturation pressure P·exp(q(1/T0 − 1/T)) with respect to the temperature T is q times the saturation pressure divided by T². -/
theorem deriv_saturation_pressure (T T0 P q : ℝ) (hT : 0 < T) (hT0 : 0 < T0) (hP : 0 < P) (hq : 0 < q) :
    deriv (fun T ↦ P * exp (q * (1 / T0 - 1 / T))) T = q * P * exp (q * (1 / T0 - 1 / T)) / T ^ 2 := by
  have hder : HasDerivAt (fun T ↦ P * exp (q * (1 / T0 - 1 / T))) _ T :=
    ((((hasDerivAt_const _ 1).fun_div (hasDerivAt_id' _) (by positivity)).const_sub (1 / T0)).const_mul q).exp.const_mul P
  rw [hder.deriv]
  ring

end VapourCapOnACavityMouth
